import Mathlib

/-!
# Gate bias of maximum substrate current in a velocity-saturated transistor

An n-channel transistor is in saturation at a fixed drain voltage V, with source and substrate grounded. The gate overdrive u is the gate voltage minus the threshold voltage. The saturation voltage is taken as a·u with constant a, and the drain current as proportional to u. The substrate current from impact ionisation is taken as proportional to u·y·exp(−b/y), where y = V − a·u is the drain voltage minus the saturation voltage, also written yy. The voltage b is the ionisation field constant times the field length, and it does not depend on gate bias. y0 is a trial value of y, and ys = (V − b + S)/4, with S = √((V − b)² + 8bV), is the value of y at which the substrate current is largest.
-/

open Real

namespace GateBiasOfMaximumSubstrateCurrent

/-- The derivative of ln(u·y·exp(−b/y)) with respect to the gate overdrive u, where y = V − a·u, is 1/u − a/y − a·b/y². -/
theorem deriv_log_substrate_current_wrt_overdrive (u a V b yy : ℝ) (hu : 0 < u) (ha : 0 < a) (hV : 0 < V) (hb : 0 < b)
    (hne : V - a * u ≠ 0) (hne1 : yy ≠ 0) (hne2 : yy ^ 2 ≠ 0) (eyy : yy = V - a * u) :
    deriv (fun u ↦ log (u * (V - a * u) * exp ((-b) / (V - a * u)))) u = 1 / u - a / yy - a * b / yy ^ 2 := by
  subst eyy
  have hder : HasDerivAt (fun u ↦ log (u * (V - a * u) * exp ((-b) / (V - a * u)))) _ u :=
    (((hasDerivAt_id' _).fun_mul (((hasDerivAt_id' _).const_mul a).const_sub V)).fun_mul ((hasDerivAt_const _ (-b)).fun_div (((hasDerivAt_id' _).const_mul a).const_sub V) hne).exp).log (by positivity)
  rw [hder.deriv]
  field_simp
  ring

/-- For positive voltages y and y0, the combination 1/y − 2/y0 + y/y0² equals (y − y0)²/(y·y0²). -/
theorem reciprocal_voltage_remainder_eq_square (y y0 : ℝ) (hy : 0 < y) (hy0 : 0 < y0) :
    1 / y - 2 / y0 + y / y0 ^ 2 = (y - y0) ^ 2 / (y * y0 ^ 2) := by
  field_simp
  ring

/-- With the overdrive expressed through y, the logarithm of the substrate current's bias-dependent part, ln((V − y)·y·exp(−b/y)), has the derivative 1/y0 + b/y0² − 1/(V − y0) with respect to y at the trial value y0. -/
theorem deriv_log_substrate_current_at_trial_voltage (y0 V b : ℝ) (hy0 : 0 < y0) (hV : 0 < V) (hb : 0 < b) (hne : V - y0 ≠ 0) :
    deriv (fun y ↦ log ((V - y) * y * exp ((-b) / y))) y0 = 1 / y0 + b / y0 ^ 2 - 1 / (V - y0) := by
  have hder : HasDerivAt (fun y ↦ log ((V - y) * y * exp ((-b) / y))) _ y0 :=
    ((((hasDerivAt_id' _).const_sub V).fun_mul (hasDerivAt_id' _)).fun_mul ((hasDerivAt_const _ (-b)).fun_div (hasDerivAt_id' _) (by positivity)).exp).log (by positivity)
  rw [hder.deriv]
  field_simp
  ring

/-- At fixed drain voltage, the derivative of ys with respect to b is (V − ys)/S. -/
theorem deriv_optimal_voltage_wrt_ionisation_voltage (V b S ys : ℝ) (hV : 0 < V) (hb : 0 < b) (hne : S ≠ 0)
    (eS : S = √((V - b) ^ 2 + 8 * b * V)) (eys : ys = (V - b + S) / 4) :
    deriv (fun b ↦ (V - b + √((V - b) ^ 2 + 8 * b * V)) / 4) b = (V - ys) / S := by
  subst eys eS
  have hder : HasDerivAt (fun b ↦ (V - b + √((V - b) ^ 2 + 8 * b * V)) / 4) _ b :=
    (((hasDerivAt_id' _).const_sub V).fun_add (((((hasDerivAt_id' _).const_sub V).fun_pow 2).fun_add (((hasDerivAt_id' _).const_mul 8).mul_const V)).sqrt (by positivity))).div_const 4
  rw [hder.deriv]
  field_simp
  ring

/-- At fixed drain voltage and fixed a, the overdrive (V − ys)/a of maximum substrate current has the derivative −(V − ys)/(a·S) with respect to b. -/
theorem deriv_optimal_overdrive_wrt_ionisation_voltage (a V b S ys : ℝ) (ha : 0 < a) (hV : 0 < V) (hb : 0 < b) (hne : a * S ≠ 0)
    (eS : S = √((V - b) ^ 2 + 8 * b * V)) (eys : ys = (V - b + S) / 4) :
    deriv (fun b ↦ (V - (V - b + √((V - b) ^ 2 + 8 * b * V)) / 4) / a) b = (-(V - ys)) / (a * S) := by
  subst eys eS
  have hder : HasDerivAt (fun b ↦ (V - (V - b + √((V - b) ^ 2 + 8 * b * V)) / 4) / a) _ b :=
    (((((hasDerivAt_id' _).const_sub V).fun_add (((((hasDerivAt_id' _).const_sub V).fun_pow 2).fun_add (((hasDerivAt_id' _).const_mul 8).mul_const V)).sqrt (by positivity))).div_const 4).const_sub V).div_const a
  rw [hder.deriv]
  field_simp
  ring

end GateBiasOfMaximumSubstrateCurrent
